import Mathlib

/-!
# CF₄ destruction and transit times in laminar flow through a plasma tube

Gas carrying a trace of CF₄ flows through a tube of radius Rs in steady laminar flow with mean velocity Us. A uniform plasma zone of length L destroys the CF₄ with first-order rate constant ks. The feed is uniform, and the molecules do not diffuse. At radius r the velocity is 2·Us·w, where w = 1 − r²/Rs². The coordinate z is the axial distance from the inlet of the zone, and ts = L/Us, so that L = Us·ts and the transit on the axis takes ts/2.

To find the distribution of transit times, all gas entering from time 0 onward is marked. At time t its front is a paraboloid with its tip at z = 2·Us·t. The volume flow is Q = π·Rs²·Us. The marked share of the outflow, F(t), is the fraction of the flow with transit time below t. The expressions for marked volume and F apply for t ≥ ts/2.
-/

open Real

namespace CfDestructionAndTransitTimesIn

/-- On a streamline with velocity u = 2·Us·w, the CF₄ density relative to the feed, c = exp(−ks·z/u), satisfies the steady species balance u·dc/dz = −ks·c. -/
theorem exponential_profile_satisfies_species_balance (w z Us ks : ℝ) (hw : 0 < w) (hz : 0 < z) (hUs : 0 < Us) (hks : 0 < ks) :
    2 * Us * w * deriv (fun z ↦ exp ((-ks) * z / (2 * Us * w))) z = (-ks) * exp ((-ks) * z / (2 * Us * w)) := by
  have hder : HasDerivAt (fun z ↦ exp ((-ks) * z / (2 * Us * w))) _ z :=
    (((hasDerivAt_id' _).const_mul (-ks)).div_const (2 * Us * w)).exp
  rw [hder.deriv]
  field_simp

/-- The volume π·Rs²·(2·Us·t − L)²/(4·Us·t) of the cap of marked gas beyond the outlet, with L = Us·ts, equals the volume flow Q times t − ts + ts²/(4t). -/
theorem marked_cap_volume_in_terms_of_volume_flow (t Rs Us ts : ℝ) (ht : 0 < t) (hRs : 0 < Rs) (hUs : 0 < Us) (hts : 0 < ts) :
    π * Rs ^ 2 * (2 * Us * t - Us * ts) ^ 2 / (4 * Us * t) = π * Rs ^ 2 * Us * (t - ts + ts ^ 2 / (4 * t)) := by
  field_simp
  ring

/-- The time derivative of t − ts + ts²/(4t), the marked volume beyond the outlet divided by Q, is 1 − ts²/(4t²), the expression for the cumulative transit-time distribution F(t). -/
theorem marked_volume_derivative_gives_transit_time_distribution (t ts : ℝ) (ht : 0 < t) (hts : 0 < ts) :
    deriv (fun t ↦ t - ts + ts ^ 2 / (4 * t)) t = 1 - ts ^ 2 / (4 * t ^ 2) := by
  have hder : HasDerivAt (fun t ↦ t - ts + ts ^ 2 / (4 * t)) _ t :=
    ((hasDerivAt_id' _).sub_const ts).fun_add ((hasDerivAt_const _ (ts ^ 2)).fun_div ((hasDerivAt_id' _).const_mul 4) (by positivity))
  rw [hder.deriv]
  ring

/-- The cumulative transit-time distribution F(t) = 1 − ts²/(4t²) has the value 3/4 at t = ts. -/
theorem transit_time_distribution_at_ts_eq_three_quarters (ts : ℝ) (hts : 0 < ts) :
    1 - ts ^ 2 / (4 * ts ^ 2) = 3 / 4 := by
  field_simp
  ring

/-- The expression 1 − ts²/(4t²) for F(t) has the slope 4/ts at t = ts/2, the transit time on the axis. -/
theorem transit_time_distribution_slope_at_axial_transit_time (ts : ℝ) (hts : 0 < ts) :
    deriv (fun t ↦ 1 - ts ^ 2 / (4 * t ^ 2)) (ts / 2) = 4 / ts := by
  have hder : HasDerivAt (fun t ↦ 1 - ts ^ 2 / (4 * t ^ 2)) _ (ts / 2) :=
    ((hasDerivAt_const _ (ts ^ 2)).fun_div (((hasDerivAt_id' _).fun_pow 2).const_mul 4) (by positivity)).const_sub 1
  rw [hder.deriv]
  field_simp
  ring

end CfDestructionAndTransitTimesIn
